# In the three-singlet model of a double dot with |e| < U, the second-order exchange energy is an upper bound

**Q:** When I simulate two spins in a double dot, I replace the electrons by $J\,\mathbf S_1\cdot\mathbf S_2$ and insert

$$J \approx \frac{2t^2}{U-e}+\frac{2t^2}{U+e},$$

with tunnelling $t$, charging energy $U$ and detuning $e$. That number comes from second-order perturbation theory. What can a proof tell me about it?

**A:** Its sign of error and its limit. For $t>0$ and $|e|<U$, the singlet Hamiltonian has exactly one negative eigenvalue $-J(t)$. The exact $J(t)$ lies strictly below your number, and the two agree to leading order as $t\to0^+$. All of this holds for one orbital per dot and three singlet states.

```lean
import Mathlib

open Matrix Filter Topology

namespace DoubleDotExchange

noncomputable section

variable {U e t J K : ℝ}
```

**Q:** Which three states, and in what order?

**A:** State 0 is the singlet with one electron in each dot, and its energy is set to zero. States 1 and 2 are the singlets with both electrons in the same dot, at energies $U-e$ and $U+e$. Tunnelling couples state 0 to each of them with matrix element $\sqrt2\,t$.

```lean
/-- Singlet Hamiltonian of a two-electron double dot with charging energy `U`, detuning `e` and
tunnelling `t`. The first basis state has one electron in each dot, the other two have both
electrons in the same dot. -/
def singletH (U e t : ℝ) : Matrix (Fin 3) (Fin 3) ℝ :=
  !![0, √2 * t, √2 * t; √2 * t, U - e, 0; √2 * t, 0, U + e]
```

**Q:** An exchange energy is a singlet–triplet splitting. I see no triplet.

**A:** The triplet enters through the interpretation. With one orbital per dot, the Pauli principle forbids a doubly occupied triplet, so spin-conserving tunnelling leaves the separated triplets at energy zero. A singlet at $-J$ is then split from them by $J$.

The model could also have been built on the full six-dimensional two-electron space, three singlets and three triplets. The factor $\sqrt2$ and the triplet energy would then be derived instead of put in, while the singlet block and the bound on $J$ would stay the same. Higher orbitals, spin–orbit coupling and magnetic fields are absent from both versions.

**Q:** And what counts as a level?

**A:** A real number $E$ for which some nonzero vector $v$ satisfies $Hv=Ev$. In Lean, `*ᵥ` is the matrix acting on a vector and `•` is multiplication by a number. The vector need not be normalised.

```lean
/-- `E` is an energy level of the singlet Hamiltonian: it has a nonzero eigenvector. -/
def IsLevel (U e t E : ℝ) : Prop :=
  ∃ v : Fin 3 → ℝ, v ≠ 0 ∧ singletH U e t *ᵥ v = E • v
```

The perturbative value gets its own definition, so that it can be compared with the exact one. I'll call it $S(t)$.

```lean
/-- The second-order exchange energy `2t²/(U-e) + 2t²/(U+e)`, meant for `|e| < U`. -/
def superexchange (U e t : ℝ) : ℝ := 2 * t ^ 2 / (U - e) + 2 * t ^ 2 / (U + e)
```

**Q:** Then start from the Schrödinger equation, please, and skip nothing.

**A:** In components it reads

$$\begin{aligned}\sqrt2\,t\,v_1+\sqrt2\,t\,v_2&=E v_0,\\ \sqrt2\,t\,v_0+(U-e)v_1&=E v_1,\\ \sqrt2\,t\,v_0+(U+e)v_2&=E v_2.\end{aligned}$$

The first lemma states this equivalence; its proof expands the matrix product.

```lean
/-- The stationary Schrödinger equation of the singlets, written out for the three amplitudes. -/
theorem schrodinger_iff {E : ℝ} {v : Fin 3 → ℝ} :
    singletH U e t *ᵥ v = E • v ↔
      √2 * t * v 1 + √2 * t * v 2 = E * v 0 ∧
      √2 * t * v 0 + (U - e) * v 1 = E * v 1 ∧
      √2 * t * v 0 + (U + e) * v 2 = E * v 2 := by
  rw [funext_iff]
  simp [singletH, Matrix.mulVec, dotProduct, Fin.sum_univ_three, Fin.forall_fin_succ]
```

Now put $E=-J$ with $J>0$. Since $|e|<U$, both $U-e+J$ and $U+e+J$ are positive, and the last two equations give

$$v_1=-\frac{\sqrt2\,t}{U-e+J}\,v_0,\qquad v_2=-\frac{\sqrt2\,t}{U+e+J}\,v_0.$$

The whole vector is fixed by $v_0$, so a negative level is nondegenerate. In Lean, each amplitude is found by cancelling its nonzero denominator.

```lean
/-- For `|e| < U`, in an eigenvector at energy `-J < 0` the amplitude of the separated singlet
fixes both doubly occupied amplitudes. -/
theorem double_occupation (he : |e| < U) (hJ : 0 < J) {v : Fin 3 → ℝ}
    (h : singletH U e t *ᵥ v = (-J) • v) :
    v 1 = -(√2 * t / (U - e + J)) * v 0 ∧ v 2 = -(√2 * t / (U + e + J)) * v 0 := by
  obtain ⟨h1, h2⟩ := abs_lt.mp he
  obtain ⟨-, k1, k2⟩ := schrodinger_iff.mp h
  have hA : U - e + J ≠ 0 := by linarith
  have hB : U + e + J ≠ 0 := by linarith
  constructor
  · apply mul_left_cancel₀ hA
    have q := div_mul_cancel₀ (√2 * t) hA
    linear_combination k1 + v 0 * q
  · apply mul_left_cancel₀ hB
    have q := div_mul_cancel₀ (√2 * t) hB
    linear_combination k2 + v 0 * q
```

**Q:** Those are unnormalised amplitudes. What is the probability of double occupation?

**A:** Write $a=\sqrt2\,t/(U-e+J)$ and $b=\sqrt2\,t/(U+e+J)$. The state is proportional to $(1,-a,-b)$, so after normalisation the probability is $(a^2+b^2)/(1+a^2+b^2)$.

**Q:** How do you get an equation for $J$ alone?

**A:** Insert $v_1$ and $v_2$ into the first equation:

$$-J v_0=-\left(\frac{2t^2}{U-e+J}+\frac{2t^2}{U+e+J}\right)v_0.$$

If $v_0$ were zero, $v_1$ and $v_2$ would vanish too, and $v$ would not be an eigenvector. Dividing by $-v_0$ gives

$$J=F(J),\qquad F(x)=\frac{2t^2}{U-e+x}+\frac{2t^2}{U+e+x}.$$

Conversely, if $J>0$ solves this equation, $(1,-a,-b)$ satisfies all three component equations. The Lean proof has the same two directions; `hs` supplies $(\sqrt2)^2=2$, and `linear_combination` does the algebra.

```lean
/-- For `|e| < U` and `J > 0`, the energy `-J` is a singlet level exactly when `J` solves the
self-consistent equation `J = 2t²/(U-e+J) + 2t²/(U+e+J)`. -/
theorem level_iff (he : |e| < U) (hJ : 0 < J) :
    IsLevel U e t (-J) ↔ J = 2 * t ^ 2 / (U - e + J) + 2 * t ^ 2 / (U + e + J) := by
  obtain ⟨h1, h2⟩ := abs_lt.mp he
  have hs : √2 ^ 2 = (2 : ℝ) := Real.sq_sqrt (by norm_num)
  constructor
  · rintro ⟨v, hv, h⟩
    obtain ⟨k1, k2⟩ := double_occupation he hJ h
    obtain ⟨h0, -, -⟩ := schrodinger_iff.mp h
    -- the separated singlet must take part in the state
    have hv0 : v 0 ≠ 0 := by
      intro h00
      apply hv
      ext i
      fin_cases i <;> simp [h00, k1, k2]
    rw [k1, k2] at h0
    apply mul_right_cancel₀ hv0
    linear_combination h0 + v 0 * (t ^ 2 / (U - e + J) + t ^ 2 / (U + e + J)) * hs
  · intro h
    have qA := div_mul_cancel₀ (√2 * t) (show U - e + J ≠ 0 by linarith)
    have qB := div_mul_cancel₀ (√2 * t) (show U + e + J ≠ 0 by linarith)
    refine ⟨![1, -(√2 * t / (U - e + J)), -(√2 * t / (U + e + J))],
      fun h0 => by simpa using congrFun h0 0, schrodinger_iff.mpr ⟨?_, ?_, ?_⟩⟩
    · change √2 * t * (-(√2 * t / (U - e + J))) + √2 * t * (-(√2 * t / (U + e + J))) = -J * 1
      linear_combination h - (t ^ 2 / (U - e + J) + t ^ 2 / (U + e + J)) * hs
    · change √2 * t * 1 + (U - e) * (-(√2 * t / (U - e + J))) = -J * (-(√2 * t / (U - e + J)))
      linear_combination -qA
    · change √2 * t * 1 + (U + e) * (-(√2 * t / (U + e + J))) = -J * (-(√2 * t / (U + e + J)))
      linear_combination -qB
```

**Q:** A self-consistent equation can have several solutions.

**A:** Not this one, for positive $J$. Suppose $J<K$ both solve it. $F$ does not increase on positive arguments, so $K=F(K)\le F(J)=J$, a contradiction. Exchanging the names rules out $K<J$. In the code, `mono` is the statement about $F$, and `lt_trichotomy` separates the cases.

```lean
/-- For `|e| < U` there is at most one negative singlet level. -/
theorem level_unique (he : |e| < U) (hJ : 0 < J) (hK : 0 < K)
    (h : IsLevel U e t (-J)) (h' : IsLevel U e t (-K)) : J = K := by
  obtain ⟨h1, h2⟩ := abs_lt.mp he
  rw [level_iff he hJ] at h
  rw [level_iff he hK] at h'
  -- the right side of the self-consistent equation does not increase as `J > 0` grows
  have mono : ∀ x y : ℝ, 0 < x → x < y →
      2 * t ^ 2 / (U - e + y) + 2 * t ^ 2 / (U + e + y) ≤
        2 * t ^ 2 / (U - e + x) + 2 * t ^ 2 / (U + e + x) := fun x y hx hxy =>
    add_le_add
      (div_le_div_of_nonneg_left (by positivity) (by linarith) (by linarith))
      (div_le_div_of_nonneg_left (by positivity) (by linarith) (by linarith))
  rcases lt_trichotomy J K with hlt | heq | hgt
  · linarith [mono J K hJ hlt]
  · exact heq
  · linarith [mono K J hK hgt]
```

**Q:** And is there always a solution?

**A:** For $t>0$, yes. Note that $F(0)=S$, the perturbative value, and consider $g(x)=x-F(x)$ on $[0,S]$. At the left end $g(0)=-S<0$. At the right end $F(S)\le F(0)=S$, so $g(S)\ge0$. Since $g$ is continuous, it has a zero $x$ in the interval, and $x=F(x)>0$. Lean applies the intermediate value theorem as `intermediate_value_Icc`, with `top` as the estimate at the right end.

```lean
/-- For `|e| < U` and `t > 0` there is a negative singlet level. -/
theorem exists_level (he : |e| < U) (ht : 0 < t) : ∃ J, 0 < J ∧ IsLevel U e t (-J) := by
  obtain ⟨h1, h2⟩ := abs_lt.mp he
  have hA : 0 < U - e := by linarith
  have hB : 0 < U + e := by linarith
  have hS : 0 < superexchange U e t := by unfold superexchange; positivity
  have pos : ∀ x : ℝ, 0 ≤ x → 0 < 2 * t ^ 2 / (U - e + x) + 2 * t ^ 2 / (U + e + x) :=
    fun x hx => add_pos (div_pos (by positivity) (by linarith))
      (div_pos (by positivity) (by linarith))
  have hc : ContinuousOn
      (fun x : ℝ => x - (2 * t ^ 2 / (U - e + x) + 2 * t ^ 2 / (U + e + x)))
      (Set.Icc 0 (superexchange U e t)) := by
    refine continuousOn_id.sub (ContinuousOn.add ?_ ?_)
    · exact continuousOn_const.div (by fun_prop) fun x hx => by linarith [hx.1]
    · exact continuousOn_const.div (by fun_prop) fun x hx => by linarith [hx.1]
  have top : 2 * t ^ 2 / (U - e + superexchange U e t) +
      2 * t ^ 2 / (U + e + superexchange U e t) ≤ superexchange U e t :=
    add_le_add
      (div_le_div_of_nonneg_left (by positivity) hA (by linarith))
      (div_le_div_of_nonneg_left (by positivity) hB (by linarith))
  -- the self-consistent equation changes sign between zero and the second-order value
  obtain ⟨x, hx, hx0⟩ := intermediate_value_Icc hS.le hc
    (show (0 : ℝ) ∈ Set.Icc _ _ from ⟨by linarith [pos 0 le_rfl], by linarith [top]⟩)
  have hfix : x = 2 * t ^ 2 / (U - e + x) + 2 * t ^ 2 / (U + e + x) := sub_eq_zero.mp hx0
  have hxp : 0 < x := by linarith [pos x hx.1]
  exact ⟨x, hxp, (level_iff he hxp).mpr hfix⟩
```

**Q:** Where does the strict inequality come from?

**A:** For $t>0$, $F$ is strictly decreasing on $x\ge0$. Since $J>0$, we get $J=F(J)<F(0)=S$. Use that result once more: $J<S$ gives $J=F(J)>F(S)$. Together,

$$\frac{2t^2}{U-e+S}+\frac{2t^2}{U+e+S}<J<S.$$

The code proves the upper bound first, as `up`, and then uses it for the lower one.

```lean
/-- For `|e| < U` and `t > 0`, a singlet level `-J < 0` has `J` strictly below the second-order
value, and strictly above that value with both denominators enlarged by it. -/
theorem exchange_bounds (he : |e| < U) (ht : 0 < t) (hJ : 0 < J) (h : IsLevel U e t (-J)) :
    2 * t ^ 2 / (U - e + superexchange U e t) + 2 * t ^ 2 / (U + e + superexchange U e t) < J ∧
      J < superexchange U e t := by
  obtain ⟨h1, h2⟩ := abs_lt.mp he
  have hfix := (level_iff he hJ).mp h
  have up : J < superexchange U e t := hfix.trans_lt (add_lt_add
    (div_lt_div_of_pos_left (by positivity) (by linarith) (by linarith))
    (div_lt_div_of_pos_left (by positivity) (by linarith) (by linarith)))
  refine ⟨lt_of_lt_of_eq (add_lt_add ?_ ?_) hfix.symm, up⟩
  · exact div_lt_div_of_pos_left (by positivity) (by linarith) (by linarith)
  · exact div_lt_div_of_pos_left (by positivity) (by linarith) (by linarith)
```

**Q:** So the limit is a squeeze?

**A:** Yes. Divide by $t^2$:

$$\frac{2}{U-e+S(t)}+\frac{2}{U+e+S(t)}<\frac{J(t)}{t^2}<\frac{2}{U-e}+\frac{2}{U+e}.$$

As $t\to0^+$, $S(t)\to0$, so the left side tends to the right side.

**Q:** Read me the main theorem as Lean states it. I want to know what "exactly one" means there.

**A:** Fix $U$ and $e$ with $|e|<U$, which forces $U>0$. Physically, both doubly occupied configurations lie above the separated one. The theorem says that there is a function `J : ℝ → ℝ` such that, for every $t>0$, three things hold:

- $J(t)$ is positive.
- A negative number $E$ is a level if and only if $E=-J(t)$.
- $J(t)$ is less than `superexchange U e t`.

The same function satisfies the limit, where `𝓝[>] 0` means that $t$ approaches zero from above. For $t\le0$ the theorem says nothing about the values of `J`.

In the proof, `choose` collects the levels found at each $t$ into one function, `level_unique` shows that a negative level must equal $-J(t)$, the choice of $J(t)$ gives the converse, and `low` and `high` are the two sides of the squeeze.

```lean
/-- For `|e| < U` the double dot has, at each `t > 0`, exactly one negative singlet level `-J(t)`.
It obeys `J(t) < 2t²/(U-e) + 2t²/(U+e)`, and `J(t)/t²` tends to `2/(U-e) + 2/(U+e)` as `t → 0+`. -/
theorem exchange_energy (he : |e| < U) :
    ∃ J : ℝ → ℝ,
      (∀ t, 0 < t → 0 < J t ∧ (∀ E < 0, IsLevel U e t E ↔ E = -J t) ∧
        J t < superexchange U e t) ∧
      Tendsto (fun t => J t / t ^ 2) (𝓝[>] 0) (𝓝 (2 / (U - e) + 2 / (U + e))) := by
  obtain ⟨h1, h2⟩ := abs_lt.mp he
  have hex : ∀ t : ℝ, ∃ J, 0 < t → 0 < J ∧ IsLevel U e t (-J) := by
    intro t
    by_cases ht : 0 < t
    · obtain ⟨J, hJ⟩ := exists_level he ht
      exact ⟨J, fun _ => hJ⟩
    · exact ⟨0, fun h => absurd h ht⟩
  choose J hJ using hex
  have hb := fun t (ht : 0 < t) => exchange_bounds he ht (hJ t ht).1 (hJ t ht).2
  refine ⟨J, fun t ht => ⟨(hJ t ht).1, fun E hE => ⟨fun h => ?_, fun h => ?_⟩, (hb t ht).2⟩, ?_⟩
  · have := level_unique he (neg_pos.mpr hE) (hJ t ht).1 (by rwa [neg_neg]) (hJ t ht).2
    linarith
  · rw [h]
    exact (hJ t ht).2
  -- squeeze `J/t²` between the two bounds
  have hS : Tendsto (fun t => superexchange U e t) (𝓝[>] 0) (𝓝 0) := by
    have hc : Continuous (fun t => superexchange U e t) := by
      unfold superexchange
      fun_prop
    have h0 : superexchange U e 0 = 0 := by simp [superexchange]
    have := (hc.tendsto 0).mono_left (nhdsWithin_le_nhds (s := Set.Ioi 0))
    rwa [h0] at this
  have hlim : Tendsto
      (fun t => 2 / (U - e + superexchange U e t) + 2 / (U + e + superexchange U e t))
      (𝓝[>] 0) (𝓝 (2 / (U - e + 0) + 2 / (U + e + 0))) :=
    (tendsto_const_nhds.div (tendsto_const_nhds.add hS) (by linarith)).add
      (tendsto_const_nhds.div (tendsto_const_nhds.add hS) (by linarith))
  rw [add_zero, add_zero] at hlim
  have low : ∀ t, 0 < t →
      2 / (U - e + superexchange U e t) + 2 / (U + e + superexchange U e t) ≤ J t / t ^ 2 := by
    intro t ht
    rw [le_div_iff₀ (by positivity)]
    refine le_of_eq_of_le ?_ (hb t ht).1.le
    ring
  have high : ∀ t, 0 < t → J t / t ^ 2 ≤ 2 / (U - e) + 2 / (U + e) := by
    intro t ht
    rw [div_le_iff₀ (by positivity)]
    refine (hb t ht).2.le.trans_eq ?_
    unfold superexchange
    ring
  refine tendsto_of_tendsto_of_tendsto_of_le_of_le' hlim tendsto_const_nhds ?_ ?_
  · filter_upwards [self_mem_nhdsWithin] with t ht using low t ht
  · filter_upwards [self_mem_nhdsWithin] with t ht using high t ht
```

**Q:** What happens at $t=0$ itself?

**A:** The matrix is diagonal with entries $0$, $U-e$ and $U+e$, so there is no negative level. The singlet has joined the triplets at zero, which is why the theorem leaves out $t=0$. Negative $t$ would bring nothing new: changing the sign of $t$ is undone by changing the sign of $v_0$, so the levels are the same.

**Q:** Give me a case that I can check with numbers.

**A:** Take $e=0$ and $U>0$. The self-consistent equation becomes $J(U+J)=4t^2$, or $(2J+U)^2=U^2+16t^2$. Since $2J+U>0$, the positive square root applies:

$$J=\frac{\sqrt{U^2+16t^2}-U}{2}.$$

With $U=1$ and $t=0.1$ in the same energy unit, this gives $J\approx0.0385$. The second-order value is $0.04$, about 4% too high, and the lower bound is $0.04/1.04\approx0.03846$.

The last theorem states the closed form as an equivalence for $J>0$. Its proof specialises the self-consistent equation, clears the denominator, and completes the square in one direction and squares the root in the other.

```lean
/-- At zero detuning with `U > 0`, the energy `-J < 0` is a singlet level exactly when
`J = (√(U² + 16t²) - U)/2`. -/
theorem symmetric_exchange (hU : 0 < U) (hJ : 0 < J) :
    IsLevel U 0 t (-J) ↔ J = (√(U ^ 2 + 16 * t ^ 2) - U) / 2 := by
  have hne : U + J ≠ 0 := by positivity
  rw [level_iff (by simpa using hU) hJ, sub_zero, add_zero, ← add_div, eq_div_iff hne]
  constructor
  · intro h
    have hr : √(U ^ 2 + 16 * t ^ 2) = 2 * J + U := by
      rw [show U ^ 2 + 16 * t ^ 2 = (2 * J + U) ^ 2 by linear_combination -4 * h]
      exact Real.sqrt_sq (by positivity)
    linarith
  · intro h
    have hs := Real.sq_sqrt (show 0 ≤ U ^ 2 + 16 * t ^ 2 by positivity)
    have hr : √(U ^ 2 + 16 * t ^ 2) = 2 * J + U := by linarith
    rw [hr] at hs
    linear_combination hs / 4

end

end DoubleDotExchange
```

```lean
#print axioms DoubleDotExchange.exchange_energy
#print axioms DoubleDotExchange.symmetric_exchange
```

```
'DoubleDotExchange.exchange_energy' depends on axioms: [propext, Classical.choice, Quot.sound]
'DoubleDotExchange.symmetric_exchange' depends on axioms: [propext, Classical.choice, Quot.sound]
```
